import Mathlib

/-!
# Temperature ramps against disilane depletion in a deposition tube

Dilute disilane deposits silicon in a tube of length L, in steady plug flow at constant molar flow and total concentration. The surface reaction is first order, with an Arrhenius rate constant (activation energy E, gas constant R). The distance from the inlet is z, s = z/L, and d is the inlet Damköhler number. With the disilane mole fraction u, rate constant κ and growth rate g = κu taken relative to their inlet values, the disilane balance is u′(s) = −d·g.

The ramp κ = exp(d·s), wrongly inferred from isothermal depletion, gives u = exp(1−exp(d·s)) and g = exp(1+d·s−exp(d·s)). Uniform growth instead requires u = 1−v·z, where v = d/L is the conversion per unit length. The corresponding temperature T obeys 1/T = 1/T₀ + (R/E)·ln(1−v·z), with inlet temperature T₀.
-/

open Real

namespace TemperatureRampsAgainstDisilaneDepletionIn

/-- For s > 0 and d > 0, the relative mole fraction exp(1 − exp(d·s)) under the exponential ramp has a derivative with respect to s equal to −d times the relative growth rate exp(1 + d·s − exp(d·s)). -/
theorem exponential_ramp_profiles_satisfy_disilane_balance (s d : ℝ) (hs : 0 < s) (hd : 0 < d) :
    deriv (fun s ↦ exp (1 - exp (d * s))) s = (-d) * exp (1 + d * s - exp (d * s)) := by
  have hder : HasDerivAt (fun s ↦ exp (1 - exp (d * s))) _ s :=
    (((hasDerivAt_id' _).const_mul d).exp.const_sub 1).exp
  rw [hder.deriv]
  simp only [Real.exp_add, Real.exp_sub, Real.exp_neg]
  field_simp

/-- For s > 0 and d > 0, the logarithm of the relative growth rate under the exponential ramp, 1 + d·s − exp(d·s), has the derivative d·(1 − exp(d·s)) with respect to s. -/
theorem exponential_ramp_log_growth_rate_slope (s d : ℝ) (hs : 0 < s) (hd : 0 < d) :
    deriv (fun s ↦ 1 + d * s - exp (d * s)) s = d * (1 - exp (d * s)) := by
  have hder : HasDerivAt (fun s ↦ 1 + d * s - exp (d * s)) _ s :=
    (((hasDerivAt_id' _).const_mul d).const_add 1).fun_sub ((hasDerivAt_id' _).const_mul d).exp
  rw [hder.deriv]
  ring

/-- For z > 0, v > 0 and 1 − v·z ≠ 0, the term ln(1 − v·z) in the temperature ramp for uniform growth has the derivative −v/(1 − v·z) with respect to z. -/
theorem uniform_growth_ramp_log_term_slope (z v : ℝ) (hz : 0 < z) (hv : 0 < v) (hne : 1 - v * z ≠ 0) :
    deriv (fun z ↦ log (1 - v * z)) z = (-v) / (1 - v * z) := by
  have hder : HasDerivAt (fun z ↦ log (1 - v * z)) _ z :=
    (((hasDerivAt_id' _).const_mul v).const_sub 1).log hne
  rw [hder.deriv]
  ring

end TemperatureRampsAgainstDisilaneDepletionIn
